import Mathlib

/-!
# A p-channel transistor with source and drain resistance: two model channels

A p-channel transistor carries a steady current It through equal, constant source and drain resistances Rr, without gate current or body effect. At the terminals, Wt is the source-drain voltage and Ut is the source-gate voltage minus the threshold magnitude. The corresponding voltages at the channel's own ends are wi = Wt − 2·It·Rr and ui = Ut − It·Rr. The first model assumes the channel current kk·(ui·wi − wi²/2), with a constant kk > 0. Gt abbreviates the conductance kk·(Ut − Wt/2), and 1 + 2·Rr·Gt is assumed nonzero.

The second model, for a fin transistor, assumes the channel current Ks·(ut + ss·wt)·tanh(wt/Vs). Here ut is the internal source-gate voltage minus the threshold magnitude, wt is the internal source-drain voltage, Ks is a conductance prefactor, ss describes threshold lowering by the drain, and Vs sets the onset of saturation.
-/

open Real

namespace APChannelTransistorWithSource

/-- The current It = Gt·Wt/(1 + 2·Rr·Gt) is self-consistent: at the internal voltages left after the drops across the two resistances, the quadratic channel law gives back It. -/
theorem closed_form_current_satisfies_channel_law (kk Wt Rr Ut Gt It ui wi : ℝ) (hkk : 0 < kk) (hWt : 0 < Wt) (hRr : 0 < Rr) (hUt : 0 < Ut)
    (hne : 1 + 2 * Rr * Gt ≠ 0) (eGt : Gt = kk * (Ut - Wt / 2))
    (eIt : It = Gt * Wt / (1 + 2 * Rr * Gt)) (eui : ui = Ut - It * Rr)
    (ewi : wi = Wt - 2 * It * Rr) :
    kk * (ui * wi - wi ^ 2 / 2) = It := by
  subst ewi eui eIt eGt
  grind

/-- The derivative of the closed-form current Gt·Wt/(1 + 2·Rr·Gt), where Gt = kk·(Ut − Wt/2), with respect to the terminal gate overdrive Ut at fixed Wt is kk·Wt/(1 + 2·Rr·Gt)². -/
theorem extrinsic_transconductance_of_quadratic_channel (kk Wt Rr Ut Gt : ℝ) (hkk : 0 < kk) (hWt : 0 < Wt) (hRr : 0 < Rr) (hUt : 0 < Ut)
    (hne : 1 + 2 * Rr * (kk * (Ut - Wt / 2)) ≠ 0) (hne1 : (1 + 2 * Rr * Gt) ^ 2 ≠ 0)
    (eGt : Gt = kk * (Ut - Wt / 2)) :
    deriv (fun Ut ↦ kk * (Ut - Wt / 2) * Wt / (1 + 2 * Rr * (kk * (Ut - Wt / 2)))) Ut = kk * Wt / (1 + 2 * Rr * Gt) ^ 2 := by
  subst eGt
  have hder : HasDerivAt (fun Ut ↦ kk * (Ut - Wt / 2) * Wt / (1 + 2 * Rr * (kk * (Ut - Wt / 2)))) _ Ut :=
    ((((hasDerivAt_id' _).sub_const (Wt / 2)).const_mul kk).mul_const Wt).fun_div (((((hasDerivAt_id' _).sub_const (Wt / 2)).const_mul kk).const_mul (2 * Rr)).const_add 1) hne
  rw [hder.deriv]
  ring

/-- At the current It = Gt·Wt/(1 + 2·Rr·Gt), the internal source-drain voltage wi equals the terminal voltage Wt divided by 1 + 2·Rr·Gt. -/
theorem internal_drain_voltage_of_quadratic_channel (kk Wt Rr Ut Gt It wi : ℝ) (hkk : 0 < kk) (hWt : 0 < Wt) (hRr : 0 < Rr) (hUt : 0 < Ut)
    (hne : 1 + 2 * Rr * Gt ≠ 0) (eGt : Gt = kk * (Ut - Wt / 2))
    (eIt : It = Gt * Wt / (1 + 2 * Rr * Gt)) (ewi : wi = Wt - 2 * It * Rr) :
    wi = Wt / (1 + 2 * Rr * Gt) := by
  subst ewi eIt eGt
  grind

/-- In the fin model, the derivative of the channel current with respect to the internal gate overdrive ut at fixed wt is Ks·tanh(wt/Vs). -/
theorem intrinsic_transconductance_of_fin_model (ut wt Ks ss Vs : ℝ) (hut : 0 < ut) (hwt : 0 < wt) (hKs : 0 < Ks) (hss : 0 < ss)
    (hVs : 0 < Vs) :
    deriv (fun ut ↦ Ks * (ut + ss * wt) * tanh (wt / Vs)) ut = Ks * tanh (wt / Vs) := by
  have hder : HasDerivAt (fun ut ↦ Ks * (ut + ss * wt) * tanh (wt / Vs)) _ ut :=
    (((hasDerivAt_id' _).add_const (ss * wt)).const_mul Ks).mul_const (tanh (wt / Vs))
  rw [hder.deriv]
  ring

end APChannelTransistorWithSource
